import Mathlib

/-!
# Two-temperature model of a laser-heated film: energy balance, peak temperature and error coefficients

A laser pulse heats a homogeneous film without heat loss. Per unit volume, the electrons at temperature te have heat capacity g·te, and the lattice at temperature tl has constant heat capacity cl. Here gc is the electron–lattice coupling, pw the absorbed power density, u the absorbed energy density and lam a calibration factor. The model assumes the rates ratee = d(te)/dt = (−gc·(te−tl)+pw)/(g·te) and ratel = d(tl)/dt = gc·(te−tl)/cl.

The initial temperature is t0 or ti. For instantaneous heating, the peak electron temperature is Pk = √(t0²+2u/g). From readings of the peak temperature tp and the common final temperature tf, one infers ginv = 2u/(tp²−ti²) for g and cinv = u·(tp²−tf²)/((tp²−ti²)(tf−ti)) for cl. Error propagation uses the coefficients asy = 2·tp/(tp²−ti²) and rsy = (tf²−ti²)/(tp²−tf²); afw = 2·Pk/(Pk²−t0²) is asy evaluated at the predicted peak.
-/

open Real

namespace TwoTemperatureModelOfALaser

/-- For the energy density g·(te²−t0²)/2 + cl·(tl−t0) gained by electrons and lattice, the partial derivatives with respect to te and tl, multiplied by the rates ratee and ratel, add up to the absorbed power density pw. -/
theorem energy_density_rate_eq_absorbed_power (g cl t0 te tl gc pw ratee ratel : ℝ) (hg : 0 < g) (hcl : 0 < cl) (ht0 : 0 < t0)
    (hte : 0 < te) (htl : 0 < tl) (hgc : 0 < gc) (hpw : 0 < pw)
    (eratee : ratee = ((-gc) * (te - tl) + pw) / (g * te))
    (eratel : ratel = gc * (te - tl) / cl) :
    deriv (fun te ↦ g * (te ^ 2 - t0 ^ 2) / 2 + cl * (tl - t0)) te * ratee + deriv (fun tl ↦ g * (te ^ 2 - t0 ^ 2) / 2 + cl * (tl - t0)) tl * ratel = pw := by
  subst eratel eratee
  have hder1 : HasDerivAt (fun te ↦ g * (te ^ 2 - t0 ^ 2) / 2 + cl * (tl - t0)) _ te :=
    (((((hasDerivAt_id' _).fun_pow 2).sub_const (t0 ^ 2)).const_mul g).div_const 2).add_const (cl * (tl - t0))
  have hder2 : HasDerivAt (fun tl ↦ g * (te ^ 2 - t0 ^ 2) / 2 + cl * (tl - t0)) _ tl :=
    (((hasDerivAt_id' _).sub_const t0).const_mul cl).const_add (g * (te ^ 2 - t0 ^ 2) / 2)
  rw [hder1.deriv, hder2.deriv]
  field_simp
  ring

/-- With no absorbed power, the rate of change of the electron temperature minus that of the lattice temperature equals −gc·(1/(g·te) + 1/cl) times the difference te−tl. -/
theorem temperature_difference_rate_after_pulse (g cl te tl gc ratel : ℝ) (hg : 0 < g) (hcl : 0 < cl) (hte : 0 < te) (htl : 0 < tl)
    (hgc : 0 < gc) (eratel : ratel = gc * (te - tl) / cl) :
    ((-gc) * (te - tl) + 0) / (g * te) - ratel = (-gc) * (1 / (g * te) + 1 / cl) * (te - tl) := by
  subst eratel
  ring

/-- The expression 2·tp/(tp²−tf²) − asy, which is the coefficient of the peak reading error in the relative error of the lattice heat capacity, equals the product asy·rsy. -/
theorem peak_error_coefficient_of_lattice_heat_capacity_factors (ti tf tp asy rsy : ℝ) (hti : 0 < ti) (htf : 0 < tf) (htp : 0 < tp)
    (hne : tp ^ 2 - ti ^ 2 ≠ 0) (hne1 : tp ^ 2 - tf ^ 2 ≠ 0)
    (easy : asy = 2 * tp / (tp ^ 2 - ti ^ 2))
    (ersy : rsy = (tf ^ 2 - ti ^ 2) / (tp ^ 2 - tf ^ 2)) :
    2 * tp / (tp ^ 2 - tf ^ 2) - asy = asy * rsy := by
  subst ersy easy
  field_simp
  ring

/-- With the inferred parameters ginv and cinv, the energy gained by the electrons between the initial and final temperatures, divided by that gained by the lattice, equals rsy. -/
theorem final_electron_to_lattice_energy_ratio (u ti tf tp cinv ginv rsy : ℝ) (hu : 0 < u) (hti : 0 < ti) (htf : 0 < tf) (htp : 0 < tp)
    (hne : (tp ^ 2 - ti ^ 2) * (tf - ti) ≠ 0) (hne1 : tp ^ 2 - ti ^ 2 ≠ 0)
    (hne2 : tp ^ 2 - tf ^ 2 ≠ 0) (hne3 : cinv * (tf - ti) ≠ 0)
    (ecinv : cinv = u * (tp ^ 2 - tf ^ 2) / ((tp ^ 2 - ti ^ 2) * (tf - ti)))
    (eginv : ginv = 2 * u / (tp ^ 2 - ti ^ 2))
    (ersy : rsy = (tf ^ 2 - ti ^ 2) / (tp ^ 2 - tf ^ 2)) :
    ginv * (tf ^ 2 - ti ^ 2) / 2 / (cinv * (tf - ti)) = rsy := by
  subst ersy eginv ecinv
  grind

/-- The peak electron temperature is unchanged when the absorbed energy density u and the electronic heat capacity coefficient g are multiplied by the same positive factor lam. -/
theorem peak_temperature_invariant_under_calibration_factor (g u t0 lam Pk : ℝ) (hg : 0 < g) (hu : 0 < u) (ht0 : 0 < t0) (hlam : 0 < lam)
    (ePk : Pk = √(t0 ^ 2 + 2 * u / g)) :
    √(t0 ^ 2 + 2 * lam * u / (lam * g)) = Pk := by
  subst ePk
  field_simp

/-- At fixed absorbed energy density and initial temperature, g times the derivative of the peak electron temperature with respect to g equals −1/afw. -/
theorem peak_temperature_sensitivity_to_electronic_coefficient (g u t0 Pk afw : ℝ) (hg : 0 < g) (hu : 0 < u) (ht0 : 0 < t0) (hne : Pk ^ 2 - t0 ^ 2 ≠ 0)
    (hne1 : afw ≠ 0) (ePk : Pk = √(t0 ^ 2 + 2 * u / g))
    (eafw : afw = 2 * Pk / (Pk ^ 2 - t0 ^ 2)) :
    g * deriv (fun g ↦ √(t0 ^ 2 + 2 * u / g)) g = (-1) / afw := by
  subst eafw ePk
  have hder : HasDerivAt (fun g ↦ √(t0 ^ 2 + 2 * u / g)) _ g :=
    (((hasDerivAt_const _ (2 * u)).fun_div (hasDerivAt_id' _) (by positivity)).const_add (t0 ^ 2)).sqrt (by positivity)
  rw [hder.deriv]
  grind

end TwoTemperatureModelOfALaser
